import Mathlib

/-!
# Heat transfer through a thin gas gap between a wafer and a chuck

A dilute gas at rest carries heat steadily between the parallel faces of a wafer and a chuck, whose temperatures differ little. Each molecule has z classical internal degrees of freedom. Two opposite streams of molecules exchange energy over the length le. At the distance xx from the wafer, the stream towards the chuck has the temperature u = u0 − D·xx/le and the returning stream has v = u − D, so u0 is the value of u at the wafer and D the constant difference u − v.

The heat transfer coefficient h is the heat flux divided by the temperature difference of the faces. At gas temperature t, 1/h is the sum of A/√t, the gap height over the gas conductivity, and B·√t, the resistance without collisions in the gap. A and B are constant for rigid molecules at fixed pressure, gap height and accommodation coefficients.
-/

open Real

namespace HeatTransferThroughAThinGas

/-- For the heat capacity ratio γ = (5 + z)/(3 + z), the factor (γ + 1)/(γ − 1) equals 4 + z. -/
theorem heat_capacity_ratio_factor_eq_four_add_internal_dof (z : ℝ) (hz : 0 < z) (hne : (5 + z) / (3 + z) - 1 ≠ 0) :
    ((5 + z) / (3 + z) + 1) / ((5 + z) / (3 + z) - 1) = 4 + z := by
  field_simp
  ring

/-- The linear temperature profile u of the stream towards the chuck satisfies the exchange equation du/dxx = −(u − v)/le. -/
theorem linear_profile_satisfies_stream_exchange_equation (D xx le u0 : ℝ) (hD : 0 < D) (hxx : 0 < xx) (hle : 0 < le) (hu0 : 0 < u0) :
    deriv (fun xx ↦ u0 - D * xx / le) xx = (-(u0 - D * xx / le - (u0 - D - D * xx / le))) / le := by
  have hder : HasDerivAt (fun xx ↦ u0 - D * xx / le) _ xx :=
    (((hasDerivAt_id' _).const_mul D).div_const le).const_sub u0
  rw [hder.deriv]
  ring

/-- The logarithmic slope d ln h / d ln t of the heat transfer coefficient equals (X − 1)/(2(X + 1)). Here X = A/(B·t) is the ratio of the resistance A/√t to the collisionless resistance B·√t. -/
theorem log_slope_of_heat_transfer_coefficient_in_temperature (A B t : ℝ) (hA : 0 < A) (hB : 0 < B) (ht : 0 < t) :
    t * deriv (fun t ↦ log (1 / (A / √t + B * √t))) t = (A / (B * t) - 1) / (2 * (A / (B * t) + 1)) := by
  have hder : HasDerivAt (fun t ↦ log (1 / (A / √t + B * √t))) _ t :=
    ((hasDerivAt_const _ 1).fun_div (((hasDerivAt_const _ A).fun_div ((hasDerivAt_id' _).sqrt (by positivity)) (by positivity)).fun_add (((hasDerivAt_id' _).sqrt (by positivity)).const_mul B)) (by positivity)).log (by positivity)
  rw [hder.deriv]
  field_simp
  rw [Real.sq_sqrt (by positivity)]
  ring

end HeatTransferThroughAThinGas
